import Mathlib

/-!
# Slope and undercut of a photoresist edge with absorption

A photoresist film is exposed through a mask. The dose at its top surface is modelled as E₀(x) = E_m/(1 + exp(−x/g)), where x is the position along the substrate across the mask edge, g > 0 is the edge width and E_m is the dose far inside the open area. At depth z the dose is E₀(x)·exp(−a·z), with a constant absorption coefficient a. The developed resist edge is taken to lie where the dose equals a sharp threshold E_th, and p = E_th/E_m is the threshold ratio. For a film of thickness D, h = a·D. The undercut is the horizontal distance from the top of the edge to its foot on the substrate, in image reversal, where the resist above the threshold dose remains.
-/

open Real

namespace SlopeAndUndercutOfAPhotoresist

/-- For x > 0, the derivative of the edge depth ln(E₀(x)/E_th)/a with respect to the position x is (1 − E₀(x)/E_m)/(a·g). -/
theorem deriv_edge_depth_wrt_position (x a g p : ℝ) (hx : 0 < x) (ha : 0 < a) (hg : 0 < g) (hp : 0 < p) :
    deriv (fun x ↦ log (1 / (p * (1 + exp ((-x) / g)))) / a) x = (1 - 1 / (1 + exp ((-x) / g))) / (a * g) := by
  have hder : HasDerivAt (fun x ↦ log (1 / (p * (1 + exp ((-x) / g)))) / a) _ x :=
    (((hasDerivAt_const _ 1).fun_div ((((hasDerivAt_id' _).fun_neg.div_const g).exp.const_add 1).const_mul p) (by positivity)).log (by positivity)).div_const a
  rw [hder.deriv]
  field_simp
  ring

/-- The derivative of the undercut g·(h + ln((1 − p)/(1 − p·exp(h)))) with respect to the threshold ratio p, at fixed g and h, is g·(exp(h)/(1 − p·exp(h)) − 1/(1 − p)). -/
theorem deriv_undercut_wrt_threshold_ratio (g p h : ℝ) (hg : 0 < g) (hp : 0 < p) (hh : 0 < h) (hne : 1 - p * exp h ≠ 0)
    (hne1 : 1 - p ≠ 0) :
    deriv (fun p ↦ g * (h + log ((1 - p) / (1 - p * exp h)))) p = g * (exp h / (1 - p * exp h) - 1 / (1 - p)) := by
  have hder : HasDerivAt (fun p ↦ g * (h + log ((1 - p) / (1 - p * exp h)))) _ p :=
    (((((hasDerivAt_id' _).const_sub 1).fun_div (((hasDerivAt_id' _).mul_const (exp h)).const_sub 1) hne).log (by positivity)).const_add h).const_mul g
  rw [hder.deriv]
  field_simp
  ring

end SlopeAndUndercutOfAPhotoresist
